import Mathlib

/-!
# Ion trajectories in a cylindrical electrostatic energy filter

Singly charged, non-relativistic ions move in the plane perpendicular to the axis of a cylindrical deflector. The inward force 2K₀/r starts abruptly at the entrance and holds an ion of kinetic energy K₀ on the central circle r = rr, where the potential is zero. An ion has total energy K₀(1 + d), so d is its relative energy error. The variable t is the angle from the entrance in radians, x = r − rr is the radial displacement, and w = ln(r/rr). At the entrance, xo is the displacement and al is the slope dx/ds, with arc length s = rr·t. For a ray entering on the central circle with zero slope, energy and angular momentum conservation give (dw/dt)² as a function of w; fw denotes this value. The theorems take xo, rr, al, d and w to be positive.
-/

open Real

namespace IonTrajectoriesInACylindricalElectrostatic

/-- The first-order displacement x = xo·cos(√2·t) + (rr·al/√2)·sin(√2·t) + (rr·d/2)·(1 − cos(√2·t)) has derivative dx/dt = rr·al at the entrance t = 0. -/
theorem first_order_displacement_deriv_at_entrance (xo rr al d : ℝ) (hxo : 0 < xo) (hrr : 0 < rr) (hal : 0 < al) (hd : 0 < d) :
    deriv (fun t ↦ xo * cos (√2 * t) + rr * al / √2 * sin (√2 * t) + rr * d / 2 * (1 - cos (√2 * t))) 0 = rr * al := by
  have hder : HasDerivAt (fun t ↦ xo * cos (√2 * t) + rr * al / √2 * sin (√2 * t) + rr * d / 2 * (1 - cos (√2 * t))) _ 0 :=
    ((((hasDerivAt_id' _).const_mul (√2)).cos.const_mul xo).fun_add (((hasDerivAt_id' _).const_mul (√2)).sin.const_mul (rr * al / √2))).fun_add ((((hasDerivAt_id' _).const_mul (√2)).cos.const_sub 1).const_mul (rr * d / 2))
  rw [hder.deriv]
  norm_num

/-- The relative displacement through order d², x/rr = (1 − cos(√2·t))·(d/2 − d²·(5 + 7·cos(√2·t))/24), vanishes at the entrance t = 0. -/
theorem second_order_displacement_zero_at_entrance (d : ℝ) (hd : 0 < d) :
    (1 - cos (√2 * 0)) * (d / 2 - d ^ 2 * (5 + 7 * cos (√2 * 0)) / 24) = 0 := by
  norm_num

/-- The relative displacement x/rr through order d² has zero derivative with respect to the angle t at the entrance t = 0. -/
theorem second_order_slope_zero_at_entrance (d : ℝ) (hd : 0 < d) :
    deriv (fun t ↦ (1 - cos (√2 * t)) * (d / 2 - d ^ 2 * (5 + 7 * cos (√2 * t)) / 24)) 0 = 0 := by
  have hder : HasDerivAt (fun t ↦ (1 - cos (√2 * t)) * (d / 2 - d ^ 2 * (5 + 7 * cos (√2 * t)) / 24)) _ 0 :=
    (((hasDerivAt_id' _).const_mul (√2)).cos.const_sub 1).fun_mul (((((((hasDerivAt_id' _).const_mul (√2)).cos.const_mul 7).const_add 5).const_mul (d ^ 2)).div_const 24).const_sub (d / 2))
  rw [hder.deriv]
  norm_num

/-- Let fw = (1 − 2w/(1 + d))·exp(2w) − 1, the expression for (dw/dt)². Where 1 + d − 2w, the local kinetic energy divided by K₀, is non-zero, half the derivative of fw with respect to w equals (1 + fw)(d − 2w)/(1 + d − 2w). -/
theorem half_deriv_of_squared_log_radius_slope (w d fw : ℝ) (hw : 0 < w) (hd : 0 < d) (hne : 1 + d - 2 * w ≠ 0)
    (efw : fw = (1 - 2 * w / (1 + d)) * exp (2 * w) - 1) :
    deriv (fun w ↦ (1 - 2 * w / (1 + d)) * exp (2 * w) - 1) w / 2 = (1 + fw) * (d - 2 * w) / (1 + d - 2 * w) := by
  subst efw
  have hder : HasDerivAt (fun w ↦ (1 - 2 * w / (1 + d)) * exp (2 * w) - 1) _ w :=
    (((((hasDerivAt_id' _).const_mul 2).div_const (1 + d)).const_sub 1).fun_mul ((hasDerivAt_id' _).const_mul 2).exp).sub_const 1
  rw [hder.deriv]
  field_simp
  ring

end IonTrajectoriesInACylindricalElectrostatic
